import Mathlib

/-!
# Volume per atom and bond energy in an sp³ hybrid model of diamond

Consider a static diamond lattice with bond length r. Its cubic cell has edge 4r/√3 and holds eight atoms. Each atom has four independent valence electrons at zero temperature, in an orthonormal basis of sp³ hybrids. The on-site splitting is u = ε_p − ε_s. The only coupling kept between atoms is the integral h between two hybrids facing each other across a bond, and bb denotes its magnitude |h|.

To second order in u, the ground-state electronic energy per atom, measured from the free s²p² atom, is W = −4·bb + u − 3u²/(16·bb). This expansion is taken as a premise. By the Hellmann–Feynman theorem, also taken as given, bb·∂W/∂bb at fixed u is the bond energy per atom, the part of W that comes from hopping between atoms. The quantities r, u and bb are positive.
-/

open Real

namespace VolumePerAtomAndBondEnergy

/-- A cubic cell of edge 4r/√3 shared among eight atoms gives a volume per atom of 8r³/(3√3), where r is the bond length. -/
theorem volume_per_atom_of_diamond_lattice (r : ℝ) (hr : 0 < r) :
    (4 * r / √3) ^ 3 / 8 = 8 * r ^ 3 / (3 * √3) := by
  field_simp
  rw [Real.sq_sqrt (by positivity)]
  ring

/-- For the second-order energy W = −4·bb + u − 3u²/(16·bb), the bond energy expression bb·∂W/∂bb at fixed splitting u equals −4·bb + 3u²/(16·bb). -/
theorem bond_energy_from_derivative_of_second_order_energy (u bb : ℝ) (hu : 0 < u) (hbb : 0 < bb) :
    bb * deriv (fun bb ↦ (-4) * bb + u - 3 * u ^ 2 / (16 * bb)) bb = (-4) * bb + 3 * u ^ 2 / (16 * bb) := by
  have hder : HasDerivAt (fun bb ↦ (-4) * bb + u - 3 * u ^ 2 / (16 * bb)) _ bb :=
    (((hasDerivAt_id' _).const_mul (-4)).add_const u).fun_sub ((hasDerivAt_const _ (3 * u ^ 2)).fun_div ((hasDerivAt_id' _).const_mul 16) (by positivity))
  rw [hder.deriv]
  field_simp
  ring

end VolumePerAtomAndBondEnergy
